import Mathlib

/-!
# Casimir eigenvalue and anisotropic strength of an open electron shell

Electrons occupy one shell of orbital quantum number l, with n = 2l+1 orbitals. Ne is the number of electrons and Sp the total spin quantum number; the theorems treat n, Ne and Sp as positive reals.

The following are premises. The quadratic Casimir operator of U(n) equals Σₖ(2k+1)U⁽ᵏ⁾·U⁽ᵏ⁾, summed over the orbital unit tensors of ranks k = 0,…,2l. The fermion anticommutation rules give its eigenvalue as (n+2)Ne − Ne²/2 − 2Sp(Sp+1). A highest-weight determinant with N↑ = Ne/2 + Sp spin-up and N↓ = Ne/2 − Sp spin-down electrons gives it as N↑(n+1−N↑) + N↓(n+3−N↓). Rank 0 contributes Ne²/n, and the remainder, from ranks k ≥ 1, is the anisotropic strength Q. For Ne ≤ n the largest spin is Ne/2. The theorems are algebraic identities between these expressions.
-/

open Real

namespace CasimirEigenvalueAndAnisotropicStrengthOf

/-- The expression (n+2)Ne − Ne²/2 − 2Sp(Sp+1) for the Casimir eigenvalue equals Ne·n − Ne(Ne−4)/2 − 2Sp(Sp+1). -/
theorem casimir_eigenvalue_rearranged (n Ne Sp : ℝ) (hn : 0 < n) (hNe : 0 < Ne) (hSp : 0 < Sp) :
    (n + 2) * Ne - Ne ^ 2 / 2 - 2 * Sp * (Sp + 1) = Ne * n - Ne * (Ne - 4) / 2 - 2 * Sp * (Sp + 1) := by
  ring

/-- With N↑ = Ne/2 + Sp and N↓ = Ne/2 − Sp, the highest-weight expression N↑(n+1−N↑) + N↓(n+3−N↓) equals the Casimir eigenvalue Ne·n − Ne(Ne−4)/2 − 2Sp(Sp+1). -/
theorem highest_weight_expression_eq_casimir_eigenvalue (n Ne Sp : ℝ) (hn : 0 < n) (hNe : 0 < Ne) (hSp : 0 < Sp) :
    (Ne / 2 + Sp) * (n + 1 - (Ne / 2 + Sp)) + (Ne / 2 - Sp) * (n + 3 - (Ne / 2 - Sp)) = Ne * n - Ne * (Ne - 4) / 2 - 2 * Sp * (Sp + 1) := by
  ring

/-- Subtracting the rank-0 contribution Ne²/n from the Casimir eigenvalue leaves the anisotropic strength Q = (n+2)Ne(2n−Ne)/(2n) − 2Sp(Sp+1). -/
theorem casimir_minus_rank_zero_eq_anisotropic_strength (n Ne Sp : ℝ) (hn : 0 < n) (hNe : 0 < Ne) (hSp : 0 < Sp) :
    Ne * n - Ne * (Ne - 4) / 2 - 2 * Sp * (Sp + 1) - Ne ^ 2 / n = (n + 2) * Ne * (2 * n - Ne) / (2 * n) - 2 * Sp * (Sp + 1) := by
  field_simp
  ring

/-- At total spin Ne/2, the expression for the anisotropic strength Q reduces to (n+1)Ne(n−Ne)/n. -/
theorem anisotropic_strength_at_spin_half_electron_number (n Ne : ℝ) (hn : 0 < n) (hNe : 0 < Ne) :
    (n + 2) * Ne * (2 * n - Ne) / (2 * n) - 2 * (Ne / 2) * (Ne / 2 + 1) = (n + 1) * Ne * (n - Ne) / n := by
  field_simp
  ring

end CasimirEigenvalueAndAnisotropicStrengthOf
